import Mathlib

/-!
# Strain and polar-mode energy in a perovskite cell

A perovskite cell without external stress has a polar mode with amplitude components ux, uy, uz. Their squares q1, q2, q3 are taken as positive; ss is their sum and PP = q1·q2+q2·q3+q3·q1. With normal strains ηᵢ and an engineering shear e4, the energy per cell contains ½·s11·Σηᵢ² + s12·(η₁η₂+η₂η₃+η₃η₁) + ½·Σηᵢ·(cxx·qᵢ+cyy·(ss−qᵢ)) + ½·s44·e4² + nr4·e4·uy·uz. Further, sB = s11+2·s12, sC = cxx+2·cyy and sm = (s11−s12)/2. The normal strains deviate from their mean by d1, d2 and −(d1+d2). With strain eliminated and the mode's direction fixed, the energy is −kk·ss + aa·ss². The coefficients s11, s12, s44, cxx, cyy, nr4, kk and aa are taken as positive.
-/

open Real

namespace StrainAndPolarModeEnergyIn

/-- For deviations of the normal strains that sum to zero, the elastic energy is sm times the sum of their squares. -/
theorem elastic_energy_of_normal_strain_deviations (s11 s12 d1 d2 sm : ℝ) (hs11 : 0 < s11) (hs12 : 0 < s12) (esm : sm = (s11 - s12) / 2) :
    s11 * (d1 ^ 2 + d2 ^ 2 + (d1 + d2) ^ 2) / 2 + s12 * (d1 * d2 - (d1 + d2) ^ 2) = sm * (d1 ^ 2 + d2 ^ 2 + (d1 + d2) ^ 2) := by
  subst esm
  ring

/-- At the mean strain −sC·ss/(6·sB), the elastic energy of the mean strain and its coupling to the mode add up to −sC²·ss²/(24·sB). -/
theorem energy_at_relaxed_mean_strain (q1 q2 q3 s11 s12 cxx cyy sB sC ss : ℝ) (hq1 : 0 < q1) (hq2 : 0 < q2) (hq3 : 0 < q3)
    (hs11 : 0 < s11) (hs12 : 0 < s12) (hcxx : 0 < cxx) (hcyy : 0 < cyy)
    (esB : sB = s11 + 2 * s12) (esC : sC = cxx + 2 * cyy) (ess : ss = q1 + q2 + q3) :
    3 * (s11 + 2 * s12) * ((-sC) * ss / (6 * sB)) ^ 2 / 2 + (cxx + 2 * cyy) * ((-sC) * ss / (6 * sB)) * (q1 + q2 + q3) / 2 = (-sC ^ 2) * ss ^ 2 / (24 * sB) := by
  subst ess esC esB
  field_simp
  ring

/-- The derivative of the shear energy, coupling to the mode included, with respect to the shear e4 is s44·(e4 + nr4·uy·uz/s44). -/
theorem deriv_shear_energy_wrt_shear (s44 nr4 e4 uy uz : ℝ) (hs44 : 0 < s44) (hnr4 : 0 < nr4) :
    deriv (fun e4 ↦ s44 * e4 ^ 2 / 2 + nr4 * e4 * uy * uz) e4 = s44 * (e4 + nr4 * uy * uz / s44) := by
  have hder : HasDerivAt (fun e4 ↦ s44 * e4 ^ 2 / 2 + nr4 * e4 * uy * uz) _ e4 :=
    ((((hasDerivAt_id' _).fun_pow 2).const_mul s44).div_const 2).fun_add ((((hasDerivAt_id' _).const_mul nr4).mul_const uy).mul_const uz)
  rw [hder.deriv]
  field_simp
  ring

/-- At the shear −nr4·uy·uz/s44, the elastic energy of the shear and its coupling to the mode add up to −nr4²·uy²·uz²/(2·s44). -/
theorem energy_at_relaxed_shear (s44 nr4 uy uz : ℝ) (hs44 : 0 < s44) (hnr4 : 0 < nr4) :
    s44 * ((-nr4) * uy * uz / s44) ^ 2 / 2 + nr4 * ((-nr4) * uy * uz / s44) * uy * uz = (-nr4 ^ 2) * uy ^ 2 * uz ^ 2 / (2 * s44) := by
  field_simp
  ring

/-- The quantity ss² − 3·PP equals half the sum of the squared differences between the squared mode components. -/
theorem mode_anisotropy_eq_half_sum_sq_differences (q1 q2 q3 PP ss : ℝ) (hq1 : 0 < q1) (hq2 : 0 < q2) (hq3 : 0 < q3)
    (ePP : PP = q1 * q2 + q2 * q3 + q3 * q1) (ess : ss = q1 + q2 + q3) :
    ss ^ 2 - 3 * PP = ((q1 - q2) ^ 2 + (q2 - q3) ^ 2 + (q3 - q1) ^ 2) / 2 := by
  subst ess ePP
  ring

/-- At the squared mode amplitude ss = kk/(2·aa), the energy −kk·ss + aa·ss² equals −kk²/(4·aa). -/
theorem mode_energy_at_relaxed_amplitude (kk aa : ℝ) (hkk : 0 < kk) (haa : 0 < aa) :
    (-kk) * (kk / (2 * aa)) + aa * (kk / (2 * aa)) ^ 2 = (-kk ^ 2) / (4 * aa) := by
  field_simp
  ring

end StrainAndPolarModeEnergyIn
